import Mathlib

/-!
# Sensitivity of the logarithmic mean voltage of a melting metal line to its end voltages

A copper line melts under a constant current I, keeping its shape and losing no heat. Solid and liquid slices follow one another along the current, both at the melting temperature and each with constant resistivity. The purely resistive voltage between two taps then rises exponentially in time, from u at the start of melting to v at its end. Its time average is the logarithmic mean M = (v − u)/log(v/u), where log is the natural logarithm. The latent heat per volume is h = I·T·M/(A·ℓ), with T the melting time, A the cross-section and ℓ the length between the taps. To first order, relative errors of u and v enter the relative error of h with the weights u·∂(log M)/∂u and v·∂(log M)/∂v. The theorems compute these two weights for positive, unequal u and v.
-/

open Real

namespace SensitivityOfTheLogarithmicMeanVoltage

/-- For positive, unequal voltages u and v with logarithmic mean M = (v − u)/log(v/u), the start voltage u times the derivative of log M with respect to u, at fixed v, equals 1/log(v/u) − u/(v − u). -/
theorem log_mean_voltage_sensitivity_to_start_voltage (u v : ℝ) (hu : 0 < u) (hv : 0 < v) (hne : log (v / u) ≠ 0) (hne1 : v - u ≠ 0) :
    u * deriv (fun u ↦ log ((v - u) / log (v / u))) u = 1 / log (v / u) - u / (v - u) := by
  have hder : HasDerivAt (fun u ↦ log ((v - u) / log (v / u))) _ u :=
    (((hasDerivAt_id' _).const_sub v).fun_div (((hasDerivAt_const _ v).fun_div (hasDerivAt_id' _) (by positivity)).log (by positivity)) hne).log (by positivity)
  rw [hder.deriv]
  field_simp
  ring

/-- For positive, unequal voltages u and v with logarithmic mean M = (v − u)/log(v/u), the end voltage v times the derivative of log M with respect to v, at fixed u, equals v/(v − u) − 1/log(v/u). -/
theorem log_mean_voltage_sensitivity_to_end_voltage (u v : ℝ) (hu : 0 < u) (hv : 0 < v) (hne : log (v / u) ≠ 0) (hne1 : v - u ≠ 0) :
    v * deriv (fun v ↦ log ((v - u) / log (v / u))) v = v / (v - u) - 1 / log (v / u) := by
  have hder : HasDerivAt (fun v ↦ log ((v - u) / log (v / u))) _ v :=
    (((hasDerivAt_id' _).sub_const u).fun_div (((hasDerivAt_id' _).div_const u).log (by positivity)) hne).log (by positivity)
  rw [hder.deriv]
  field_simp

end SensitivityOfTheLogarithmicMeanVoltage
